import Mathlib

/-!
# Capillary driving force on copper in an open rectangular trench

Copper fills an open trench of inner width w and depth H flush to the top, over a length L of the total length Lt. A reservoir supplies copper at no surface-energy cost, and the energy of the advancing front is constant and left out. Per area, g is the surface energy of copper and gs that of the bare walls and floor. Young's law gives the interface energy as gs − g cos th, where th is the contact angle on the liner. A coated floor has contact angle tb instead, with the same gs. The driving force along the trench, positive for advance, is fs = g((w + 2H) cos th − w) with a uniform liner and fb = g(2H cos th + w cos tb − w) with a coated floor. The symbol s is a scale factor in force_scales_with_trench_size, and the thickness added to both walls and the floor in the theorems on a thicker liner.
-/

open Real

namespace CapillaryDrivingForceOnCopperIn

/-- For a uniform liner, the negative derivative of the surface energy with respect to the filled length L is the driving force fs. -/
theorem force_eq_neg_deriv_surface_energy (w H g gs L Lt th fs : ℝ) (hw : 0 < w) (hH : 0 < H) (hg : 0 < g) (hgs : 0 < gs)
    (hL : 0 < L) (hLt : 0 < Lt) (hth : 0 < th) (efs : fs = g * ((w + 2 * H) * cos th - w)) :
    -deriv (fun L ↦ g * w * L + (gs - g * cos th) * (w + 2 * H) * L + gs * (w + 2 * H) * (Lt - L)) L = fs := by
  subst efs
  have hder : HasDerivAt (fun L ↦ g * w * L + (gs - g * cos th) * (w + 2 * H) * L + gs * (w + 2 * H) * (Lt - L)) _ L :=
    (((hasDerivAt_id' _).const_mul (g * w)).fun_add ((hasDerivAt_id' _).const_mul ((gs - g * cos th) * (w + 2 * H)))).fun_add (((hasDerivAt_id' _).const_sub Lt).const_mul (gs * (w + 2 * H)))
  rw [hder.deriv]
  ring

/-- Halving the depth at fixed width and contact angle changes the driving force by −g H cos th. -/
theorem force_change_of_half_depth (w H g th fs : ℝ) (hw : 0 < w) (hH : 0 < H) (hg : 0 < g) (hth : 0 < th)
    (efs : fs = g * ((w + 2 * H) * cos th - w)) :
    g * ((w + 2 * (H / 2)) * cos th - w) - fs = (-g) * H * cos th := by
  subst efs
  ring

/-- Multiplying width and depth by the same factor s multiplies the driving force by s. -/
theorem force_scales_with_trench_size (w H g s th fs : ℝ) (hw : 0 < w) (hH : 0 < H) (hg : 0 < g) (hs : 0 < s) (hth : 0 < th)
    (efs : fs = g * ((w + 2 * H) * cos th - w)) :
    g * ((s * w + 2 * s * H) * cos th - s * w) = s * fs := by
  subst efs
  ring

/-- Doubling both width and depth doubles the driving force. -/
theorem force_doubles_with_double_width_and_depth (w H g th fs : ℝ) (hw : 0 < w) (hH : 0 < H) (hg : 0 < g) (hth : 0 < th)
    (efs : fs = g * ((w + 2 * H) * cos th - w)) :
    g * ((2 * w + 2 * (2 * H)) * cos th - 2 * w) = 2 * fs := by
  subst efs
  ring

/-- Doubling both width and depth halves the driving force per cross-sectional area of the trench. -/
theorem force_per_cross_section_halves_with_double_width_and_depth (w H g th fs : ℝ) (hw : 0 < w) (hH : 0 < H) (hg : 0 < g) (hth : 0 < th)
    (efs : fs = g * ((w + 2 * H) * cos th - w)) :
    g * ((2 * w + 2 * (2 * H)) * cos th - 2 * w) / (2 * w * (2 * H)) = fs / (2 * w * H) := by
  subst efs
  ring

/-- A liner thicker by s on both walls and the floor changes the aspect ratio of depth to width by s(2H − w)/(w(w − 2s)), provided that w − 2s is not zero. -/
theorem aspect_ratio_change_of_thicker_liner (w H s : ℝ) (hw : 0 < w) (hH : 0 < H) (hs : 0 < s) (hne : w - 2 * s ≠ 0)
    (hne1 : w * (w - 2 * s) ≠ 0) :
    (H - s) / (w - 2 * s) - H / w = s * (2 * H - w) / (w * (w - 2 * s)) := by
  grind

/-- A liner thicker by s on both walls and the floor changes the driving force by 2 g s (1 − 2 cos th), at fixed contact angle. -/
theorem force_change_of_thicker_liner (w H g s th fs : ℝ) (hw : 0 < w) (hH : 0 < H) (hg : 0 < g) (hs : 0 < s) (hth : 0 < th)
    (efs : fs = g * ((w + 2 * H) * cos th - w)) :
    g * ((w - 2 * s + 2 * (H - s)) * cos th - (w - 2 * s)) - fs = 2 * g * s * (1 - 2 * cos th) := by
  subst efs
  ring

/-- For a trench whose floor has its own contact angle tb, the negative derivative of the surface energy with respect to the filled length L is the driving force fb. -/
theorem coated_floor_force_eq_neg_deriv_surface_energy (w H g gs L Lt th tb fb : ℝ) (hw : 0 < w) (hH : 0 < H) (hg : 0 < g) (hgs : 0 < gs)
    (hL : 0 < L) (hLt : 0 < Lt) (hth : 0 < th) (htb : 0 < tb)
    (efb : fb = g * (2 * H * cos th + w * cos tb - w)) :
    -deriv (fun L ↦ g * w * L + (gs - g * cos th) * 2 * H * L + (gs - g * cos tb) * w * L + gs * (w + 2 * H) * (Lt - L)) L = fb := by
  subst efb
  have hder : HasDerivAt (fun L ↦ g * w * L + (gs - g * cos th) * 2 * H * L + (gs - g * cos tb) * w * L + gs * (w + 2 * H) * (Lt - L)) _ L :=
    ((((hasDerivAt_id' _).const_mul (g * w)).fun_add ((hasDerivAt_id' _).const_mul ((gs - g * cos th) * 2 * H))).fun_add ((hasDerivAt_id' _).const_mul ((gs - g * cos tb) * w))).fun_add (((hasDerivAt_id' _).const_sub Lt).const_mul (gs * (w + 2 * H)))
  rw [hder.deriv]
  ring

/-- Changing the contact angle of the floor alone from th to tb changes the driving force by g w (cos tb − cos th). -/
theorem force_change_of_coated_floor (w H g th tb fb fs : ℝ) (hw : 0 < w) (hH : 0 < H) (hg : 0 < g) (hth : 0 < th)
    (htb : 0 < tb) (efb : fb = g * (2 * H * cos th + w * cos tb - w))
    (efs : fs = g * ((w + 2 * H) * cos th - w)) :
    fb - fs = g * w * (cos tb - cos th) := by
  subst efs efb
  ring

end CapillaryDrivingForceOnCopperIn
